import Mathlib

/-!
# Fermi resonance: degenerate-bend coupling and the parameters of a dyad

A stretch and a bend are in Fermi resonance through a cubic coupling, treated to first order, which exchanges one stretch quantum for two bend quanta. For a doubly degenerate bend, v is the smaller bend quantum number of two coupled states, and l is their vibrational angular momentum in units of ħ. The state with v bend quanta has v± = (v ± l)/2 circular quanta.

A dyad consists of a bright and a dark state with coupling W and detuning δ (bright minus dark energy). Ds is the splitting of its two levels, √(δ² + 4W²), with energies in wavenumbers. The symbol r is the ratio of the upper to the lower line strength. As only the bright state has a transition moment, r = (Ds + δ)/(Ds − δ). The theorems verify algebraic steps, with all variables real.
-/

open Real

namespace FermiResonanceDegenerateBendCouplingAnd

/-- For positive v and l, the factor 4(v₊ + 1)(v₋ + 1) in the squared coupling to a degenerate bend equals (v + 2)² − l². -/
theorem circular_quanta_factor_eq (v l : ℝ) (hv : 0 < v) (hl : 0 < l) :
    4 * ((v + l) / 2 + 1) * ((v - l) / 2 + 1) = (v + 2) ^ 2 - l ^ 2 := by
  ring

/-- For positive splitting Ds and intensity ratio r, the detuning δ = Ds(r − 1)/(r + 1) satisfies (Ds + δ)/(Ds − δ) = r, provided Ds − δ ≠ 0. -/
theorem detuning_formula_reproduces_intensity_ratio (r Ds : ℝ) (hr : 0 < r) (hDs : 0 < Ds) (hne : Ds - Ds * (r - 1) / (r + 1) ≠ 0) :
    (Ds + Ds * (r - 1) / (r + 1)) / (Ds - Ds * (r - 1) / (r + 1)) = r := by
  field_simp
  ring

/-- For positive splitting Ds and intensity ratio r, the detuning δ = Ds(r − 1)/(r + 1) and the coupling magnitude |W| = Ds·√r/(1 + r) satisfy Ds² − δ² = 4W². -/
theorem detuning_and_coupling_formulas_satisfy_splitting_relation (r Ds : ℝ) (hr : 0 < r) (hDs : 0 < Ds) :
    Ds ^ 2 - (Ds * (r - 1) / (r + 1)) ^ 2 = 4 * (Ds * √r / (1 + r)) ^ 2 := by
  field_simp
  rw [Real.sq_sqrt (by positivity)]
  ring

end FermiResonanceDegenerateBendCouplingAnd
